import Mathlib

/-!
# Branching threshold of the hydrogen–fluorine chain: offspring of one F atom

In an H₂/F₂ mixture, a chain is carried by F, H and X, an HF molecule excited enough to split F₂. Each carrier either reacts or is lost. F reacts (F+H₂→H+HF) with probability p, H (H+F₂→F+HF) with probability q, and X (X+F₂→HF+2F) with probability b. The HF from the first or second reaction is an X with probability a1 or a2, respectively. All fates are independent, and the parameters are taken to be positive.

The offspring of an F atom are the F atoms descending from it with no other F atom in between. The theorems take as given the generating function of their number, in the variable z:

f(z) = 1−p + p·u₁(z)·(1−q+q·z·u₂(z)),

where u₁(z) = 1−a1+a1·(1−b+b·z²) and u₂(z) = 1−a2+a2·(1−b+b·z²).

Rs denotes the branching number p·(q+2b·(a1+q·a2)).
-/

open Real

namespace BranchingThresholdOfTheHydrogenFluorine

/-- The generating function of the offspring of one F atom satisfies f(1) = 1. -/
theorem offspring_generating_function_normalized (p q b a1 a2 : ℝ) (hp : 0 < p) (hq : 0 < q) (hb : 0 < b) (ha1 : 0 < a1) (ha2 : 0 < a2) :
    1 - p + p * (1 - a1 + a1 * (1 - b + b * 1 ^ 2)) * (1 - q + q * 1 * (1 - a2 + a2 * (1 - b + b * 1 ^ 2))) = 1 := by
  ring

/-- The derivative of f with respect to z at z = 1, which is the mean number of offspring of one F atom, equals Rs = p·(q + 2b·(a1 + q·a2)). -/
theorem mean_offspring_eq_branching_number (p q b a1 a2 Rs : ℝ) (hp : 0 < p) (hq : 0 < q) (hb : 0 < b) (ha1 : 0 < a1) (ha2 : 0 < a2)
    (eRs : Rs = p * (q + 2 * b * (a1 + q * a2))) :
    deriv (fun z ↦ 1 - p + p * (1 - a1 + a1 * (1 - b + b * z ^ 2)) * (1 - q + q * z * (1 - a2 + a2 * (1 - b + b * z ^ 2)))) 1 = Rs := by
  subst eRs
  have hder : HasDerivAt (fun z ↦ 1 - p + p * (1 - a1 + a1 * (1 - b + b * z ^ 2)) * (1 - q + q * z * (1 - a2 + a2 * (1 - b + b * z ^ 2)))) _ 1 :=
    ((((((((hasDerivAt_id' _).fun_pow 2).const_mul b).const_add (1 - b)).const_mul a1).const_add (1 - a1)).const_mul p).fun_mul ((((hasDerivAt_id' _).const_mul q).fun_mul ((((((hasDerivAt_id' _).fun_pow 2).const_mul b).const_add (1 - b)).const_mul a2).const_add (1 - a2))).const_add (1 - q))).const_add (1 - p)
  rw [hder.deriv]
  ring

/-- The value f(0), which is the probability that an F atom has no offspring, equals 1 − p + p·(1 − a1·b)·(1 − q). -/
theorem probability_of_no_offspring (p q b a1 a2 : ℝ) (hp : 0 < p) (hq : 0 < q) (hb : 0 < b) (ha1 : 0 < a1) (ha2 : 0 < a2) :
    1 - p + p * (1 - a1 + a1 * (1 - b + b * 0 ^ 2)) * (1 - q + q * 0 * (1 - a2 + a2 * (1 - b + b * 0 ^ 2))) = 1 - p + p * (1 - a1 * b) * (1 - q) := by
  ring

/-- Substituting the value (1 − 2p·a1·b)/(p·(1 + 2·a2·b)) for q makes the branching number p·(q + 2b·(a1 + q·a2)) equal to 1. -/
theorem branching_number_eq_one_at_critical_q (p b a1 a2 : ℝ) (hp : 0 < p) (hb : 0 < b) (ha1 : 0 < a1) (ha2 : 0 < a2) :
    p * ((1 - 2 * p * a1 * b) / (p * (1 + 2 * a2 * b)) + 2 * b * (a1 + (1 - 2 * p * a1 * b) / (p * (1 + 2 * a2 * b)) * a2)) = 1 := by
  field_simp
  ring

end BranchingThresholdOfTheHydrogenFluorine
